import Mathlib

/-!
# Hard-disk fluid: scaled-particle equation of state and its response to density

A methane layer on graphite is modelled as a classical, homogeneous, isotropic two-dimensional fluid of hard disks on a smooth surface. With number density ρ, disk diameter σ and packing fraction η = πρσ²/4, the virial theorem gives the spreading pressure P through P/(ρk_BT) = 1 + 2η·g(σ⁺), where g(σ⁺) is the pair distribution function at contact. The contact value of scaled-particle theory, g(σ⁺) = (1 − η/2)/(1 − η)², is assumed.

In the first theorem, m is the packing fraction η. In the second, p is the number density ρ, d is the disk diameter σ, t is the thermal energy k_BT, and Ps is the spreading pressure P, so that π·p·d²/4 is η. The derivative is taken with respect to p at fixed d and t.
-/

open Real

namespace HardDiskFluidScaledParticleEquation

/-- With the scaled-particle contact value, the hard-disk virial expression 1 + 2η·g(σ⁺) for P/(ρk_BT) equals 1/(1 − η)², for positive η ≠ 1. -/
theorem compressibility_factor_from_scaled_particle_contact_value (m : ℝ) (hm : 0 < m) (hne : (1 - m) ^ 2 ≠ 0) :
    1 + 2 * m * (1 - m / 2) / (1 - m) ^ 2 = 1 / (1 - m) ^ 2 := by
  grind

/-- For the pressure P = ρk_BT/(1 − η)² with η = πρσ²/4 ≠ 1, the logarithmic derivative (ρ/P)·∂P/∂ρ at fixed temperature and disk diameter equals (1 + η)/(1 − η). -/
theorem logarithmic_derivative_of_pressure_with_respect_to_density (p d t Ps : ℝ) (hp : 0 < p) (hd : 0 < d) (ht : 0 < t)
    (hne : (1 - π * p * d ^ 2 / 4) ^ 2 ≠ 0) (hne1 : Ps ≠ 0)
    (hne2 : 1 - π * p * d ^ 2 / 4 ≠ 0) (ePs : Ps = p * t / (1 - π * p * d ^ 2 / 4) ^ 2) :
    p * deriv (fun p ↦ p * t / (1 - π * p * d ^ 2 / 4) ^ 2) p / Ps = (1 + π * p * d ^ 2 / 4) / (1 - π * p * d ^ 2 / 4) := by
  subst ePs
  have hder : HasDerivAt (fun p ↦ p * t / (1 - π * p * d ^ 2 / 4) ^ 2) _ p :=
    ((hasDerivAt_id' _).mul_const t).fun_div ((((((hasDerivAt_id' _).const_mul π).mul_const (d ^ 2)).div_const 4).const_sub 1).fun_pow 2) hne
  rw [hder.deriv]
  grind

end HardDiskFluidScaledParticleEquation
